import Mathlib

/-!
# Drift velocity and differential mobility from the ringing of a transferred-electron diode

A GaAs transferred-electron diode of length Ls, donor density ns and permittivity es is held at constant voltage; qs is the elementary charge. The model is one-dimensional, with uniform dc field, no diffusion, drift velocity following the field instantly, and no field perturbation at the cathode. Small-signal modes correspond to nonzero roots g of exp(−g) = 1 − g, and y = |Im g| solves H(y) = y·cot(y) − 1 − ln(y/sin(y)) = 0. The least damped mode, g = −aS ± i·bS, rings at frequency fs with decay rate Gs, giving the inferred drift velocity vinv and differential mobility muinv. The ratio rs is Gs divided by the zero-mobility decay rate aS·vinv/Ls, and Ks = rs/(1−rs). For rs < 1, instability begins at the critical doping–length product ns·Ls/(1−rs). The relative standard uncertainties of the independent readings fs, Gs, ns, Ls are wf, wG, wn, wL.
-/

open Real

namespace DriftVelocityAndDifferentialMobilityFrom

/-- For y > 0 with sin y ≠ 0, the function H(y) = y·cot y − 1 − ln(y/sin y) of the mode condition has derivative −y·[1 + (cot y − 1/y)²]. -/
theorem mode_function_derivative (y : ℝ) (hy : 0 < y) (hne : sin y ≠ 0) :
    deriv (fun y ↦ y * cos y / sin y - 1 - log (y / sin y)) y = (-y) * (1 + (cos y / sin y - 1 / y) ^ 2) := by
  have hder : HasDerivAt (fun y ↦ y * cos y / sin y - 1 - log (y / sin y)) _ y :=
    ((((hasDerivAt_id' _).fun_mul (hasDerivAt_id' _).cos).fun_div (hasDerivAt_id' _).sin hne).sub_const 1).fun_sub (((hasDerivAt_id' _).fun_div (hasDerivAt_id' _).sin hne).log (by positivity))
  rw [hder.deriv]
  field_simp
  ring

/-- With vinv = 2π·fs·Ls/bS and rs = bS·Gs/(2π·aS·fs), the inferred differential mobility es·(Gs − aS·vinv/Ls)/(qs·ns) equals −2π·aS·fs·es·(1 − rs)/(bS·qs·ns). -/
theorem inferred_mobility_in_terms_of_decay_rate_ratio (Ls es qs ns fs Gs aS bS vinv muinv rs : ℝ) (hLs : 0 < Ls) (hes : 0 < es) (hqs : 0 < qs)
    (hns : 0 < ns) (hfs : 0 < fs) (hGs : 0 < Gs) (haS : 0 < aS) (hbS : 0 < bS)
    (evinv : vinv = 2 * π * fs * Ls / bS)
    (emuinv : muinv = es * (Gs - aS * vinv / Ls) / (qs * ns))
    (ers : rs = bS * Gs / (2 * π * aS * fs)) :
    muinv = (-2) * π * aS * fs * es / (bS * qs * ns) * (1 - rs) := by
  subst ers emuinv evinv
  field_simp
  ring

/-- With the other readings fixed, a nonzero inferred differential mobility has logarithmic sensitivity −1 to the doping: (ns/muinv)·∂muinv/∂ns = −1. -/
theorem inferred_mobility_log_sensitivity_to_doping_eq_neg_one (Ls es qs ns fs Gs aS bS vinv muinv : ℝ) (hLs : 0 < Ls) (hes : 0 < es) (hqs : 0 < qs)
    (hns : 0 < ns) (hfs : 0 < fs) (hGs : 0 < Gs) (haS : 0 < aS) (hbS : 0 < bS)
    (hne : muinv ≠ 0) (evinv : vinv = 2 * π * fs * Ls / bS)
    (emuinv : muinv = es * (Gs - aS * vinv / Ls) / (qs * ns)) :
    ns * deriv (fun ns ↦ es * (Gs - aS * (2 * π * fs * Ls / bS) / Ls) / (qs * ns)) ns / muinv = -1 := by
  subst emuinv evinv
  have hder : HasDerivAt (fun ns ↦ es * (Gs - aS * (2 * π * fs * Ls / bS) / Ls) / (qs * ns)) _ ns :=
    (hasDerivAt_const _ (es * (Gs - aS * (2 * π * fs * Ls / bS) / Ls))).fun_div ((hasDerivAt_id' _).const_mul qs) (by positivity)
  rw [hder.deriv]
  grind

/-- Take the first-order squared relative uncertainties wf² + wL² for the velocity, (1 + Ks)²·wf² + Ks²·wG² + wn² for the mobility, and wn² + wL² + Ks²·(wG² + wf²) for the critical doping–length product. The sum of the first two minus the third equals 2·(1 + Ks)·wf². -/
theorem velocity_plus_mobility_variance_minus_critical_product_variance (fs Gs aS bS wf wG wn wL rs Ks : ℝ) (hfs : 0 < fs) (hGs : 0 < Gs) (haS : 0 < aS)
    (hbS : 0 < bS) (hwf : 0 < wf) (hwG : 0 < wG) (hwn : 0 < wn) (hwL : 0 < wL)
    (hne : 1 - rs ≠ 0) (ers : rs = bS * Gs / (2 * π * aS * fs)) (eKs : Ks = rs / (1 - rs)) :
    wf ^ 2 + wL ^ 2 + ((1 + Ks) ^ 2 * wf ^ 2 + Ks ^ 2 * wG ^ 2 + wn ^ 2) - (wn ^ 2 + wL ^ 2 + Ks ^ 2 * (wG ^ 2 + wf ^ 2)) = 2 * (1 + Ks) * wf ^ 2 := by
  subst eKs ers
  ring

end DriftVelocityAndDifferentialMobilityFrom
